import Mathlib

/-!
# Phase response of a resonator in a phase-locked loop

A damped resonator is driven by a sinusoidal force, and a phase-locked loop makes the drive frequency follow the resonance. The damping rate r is the damping coefficient divided by twice the modal mass. The phase error is the phase of the displacement relative to the drive, with the quarter-cycle lag at resonance taken out. In the static case, w is the angular frequency of the drive and x that of the resonance.

In the loop, the controller is kp·(1 + r/s), with gain kp and Laplace variable s. The resonance frequency jumps at time zero with the loop previously locked, and t is the time since the jump. Detector noise is left out, the phase error is small, and all rates are small compared with the resonance frequency. Phase error and frequency mismatch (resonance minus drive) are divided by the height of the jump in angular frequency.
-/

open Real

namespace PhaseResponseOfAResonatorIn

/-- The derivative of the steady-state phase arctan((x² − w²)/(2rw)) with respect to the resonance frequency x, taken at x = w, is 1/r. -/
theorem deriv_static_phase_at_resonance (r w : ℝ) (hr : 0 < r) (hw : 0 < w) :
    deriv (fun x ↦ arctan ((x ^ 2 - w ^ 2) / (2 * r * w))) w = 1 / r := by
  have hder : HasDerivAt (fun x ↦ arctan ((x ^ 2 - w ^ 2) / (2 * r * w))) _ w :=
    ((((hasDerivAt_id' _).fun_pow 2).sub_const (w ^ 2)).div_const (2 * r * w)).arctan
  rw [hder.deriv]
  field_simp
  ring

/-- For kp ≠ r, the phase error (e^(−r·t) − e^(−kp·t))/(kp − r) after a unit frequency step satisfies the linearized resonator equation: its time derivative plus r times the phase error equals the frequency mismatch e^(−kp·t). -/
theorem step_phase_error_satisfies_resonator_equation (r kp t : ℝ) (hr : 0 < r) (hkp : 0 < kp) (ht : 0 < t) (hne : kp - r ≠ 0) :
    deriv (fun t ↦ (exp ((-r) * t) - exp ((-kp) * t)) / (kp - r)) t + r * (exp ((-r) * t) - exp ((-kp) * t)) / (kp - r) = exp ((-kp) * t) := by
  have hder : HasDerivAt (fun t ↦ (exp ((-r) * t) - exp ((-kp) * t)) / (kp - r)) _ t :=
    (((hasDerivAt_id' _).const_mul (-r)).exp.fun_sub ((hasDerivAt_id' _).const_mul (-kp)).exp).div_const (kp - r)
  rw [hder.deriv]
  field_simp
  ring

end PhaseResponseOfAResonatorIn
